import Mathlib

/-!
# Relativistic double-sheath limit on hot-cathode emission at low and high voltage

A steady, planar, collisionless sheath without magnetic field separates a hot cathode from a plasma. The potential rises monotonically by U from the cathode to the plasma edge, where the field vanishes. Electrons (mass mm, charge −e) start from rest at the cathode, and ions (mass MM, charge +e) start from rest at the plasma edge. No other charges are present.

For relativistic motion, with c the speed of light, momentum balance bounds the ratio of the electron and ion current density magnitudes:

Je/Ji ≤ √[(2·MM·c² + eU)/(2·mm·c² + eU)],

with equality at zero cathode field. The theorems take this expression as given and compute its first-order coefficients at low and high voltage. In the low-voltage theorem the variable x is eU/c². In the high-voltage theorem x is the reciprocal, c²/(eU).
-/

open Real

namespace RelativisticDoubleSheathLimitOnHot

/-- As a function of x = eU/c², the relativistic bound on Je/Ji has the derivative −√(MM/mm)·(1 − mm/MM)/(4·mm) at x = 0. -/
theorem current_ratio_bound_slope_at_low_voltage (mm MM : ℝ) (hmm : 0 < mm) (hMM : 0 < MM) (hne : 2 * mm + 0 ≠ 0) :
    deriv (fun x ↦ √((2 * MM + x) / (2 * mm + x))) 0 = (-√(MM / mm)) * (1 - mm / MM) / (4 * mm) := by
  have hder : HasDerivAt (fun x ↦ √((2 * MM + x) / (2 * mm + x))) _ 0 :=
    (((hasDerivAt_id' _).const_add (2 * MM)).fun_div ((hasDerivAt_id' _).const_add (2 * mm)) (by positivity)).sqrt (by positivity)
  rw [hder.deriv]
  grind

/-- As a function of x = c²/(eU), the relativistic bound on Je/Ji has the derivative MM − mm, the ion mass minus the electron mass, at x = 0 (the high-voltage limit). -/
theorem current_ratio_bound_slope_in_inverse_voltage (mm MM : ℝ) (hmm : 0 < mm) (hMM : 0 < MM) (hne : 2 * mm * 0 + 1 ≠ 0) :
    deriv (fun x ↦ √((2 * MM * x + 1) / (2 * mm * x + 1))) 0 = MM - mm := by
  have hder : HasDerivAt (fun x ↦ √((2 * MM * x + 1) / (2 * mm * x + 1))) _ 0 :=
    ((((hasDerivAt_id' _).const_mul (2 * MM)).add_const 1).fun_div (((hasDerivAt_id' _).const_mul (2 * mm)).add_const 1) (by positivity)).sqrt (by positivity)
  rw [hder.deriv]
  simp
  ring

end RelativisticDoubleSheathLimitOnHot
